import Mathlib

/-!
# Algebraic steps for two electrons near the three-particle coalescence

Two nonrelativistic electrons in an S state move around a fixed nucleus of charge Z (atomic units). Their distances are r1, r2 from the nucleus and u from each other. The Schrödinger equation is Lψ = 2(Vs−En)ψ, with L = ∇₁²+∇₂², energy En, potential Vs = −Z/r1−Z/r2+lam/u and repulsion strength lam (physically 1). A power series solution in the three distances with constant term 1 would have linear part psi1 = −Z(r1+r2)+lam·u/2; its quadratic part ψ₂ would satisfy Lψ₂ = src, a source with constant term Kc. In the particles' triangle, ct1, ct2 and xs are the cosines of the interior angles at electron 1, electron 2 and the nucleus; Gs = ct1+ct2. For r1 = 1 and r2 = q, the separation ut and the cosine xt at the nucleus are written in terms of a parameter t.
-/

open Real

namespace AlgebraicStepsForTwoElectronsNear

/-- The first-derivative terms (2/r1)∂/∂r1 + (2/r2)∂/∂r2 + (4/u)∂/∂u of L = ∇₁² + ∇₂², applied to the linear part −Z(r1 + r2) + lam·u/2, give twice the Coulomb potential, 2·Vs. -/
theorem first_derivative_terms_on_linear_part_eq_twice_potential (r1 r2 u Z lam Vs : ℝ) (hr1 : 0 < r1) (hr2 : 0 < r2) (hu : 0 < u) (hZ : 0 < Z)
    (hlam : 0 < lam) (eVs : Vs = (-Z) / r1 - Z / r2 + lam / u) :
    2 * deriv (fun r1 ↦ (-Z) * (r1 + r2) + lam * u / 2) r1 / r1 + 2 * deriv (fun r2 ↦ (-Z) * (r1 + r2) + lam * u / 2) r2 / r2 + 4 * deriv (fun u ↦ (-Z) * (r1 + r2) + lam * u / 2) u / u = 2 * Vs := by
  subst eVs
  have hder1 : HasDerivAt (fun r1 ↦ (-Z) * (r1 + r2) + lam * u / 2) _ r1 :=
    (((hasDerivAt_id' _).add_const r2).const_mul (-Z)).add_const (lam * u / 2)
  have hder2 : HasDerivAt (fun r2 ↦ (-Z) * (r1 + r2) + lam * u / 2) _ r2 :=
    (((hasDerivAt_id' _).const_add r1).const_mul (-Z)).add_const (lam * u / 2)
  have hder3 : HasDerivAt (fun u ↦ (-Z) * (r1 + r2) + lam * u / 2) _ u :=
    (((hasDerivAt_id' _).const_mul lam).div_const 2).const_add ((-Z) * (r1 + r2))
  rw [hder1.deriv, hder2.deriv, hder3.deriv]
  ring

/-- The second-order source 2·Vs·psi1 − 2·En equals Kc + 2Z²(r1/r2 + r2/r1) − Z·lam·(u/r1 + u/r2 + 2·r1/u + 2·r2/u), where Kc = 4Z² + lam² − 2·En. -/
theorem second_order_source_expanded (r1 r2 u Z lam En Vs psi1 Kc src : ℝ) (hr1 : 0 < r1) (hr2 : 0 < r2) (hu : 0 < u)
    (hZ : 0 < Z) (hlam : 0 < lam) (eVs : Vs = (-Z) / r1 - Z / r2 + lam / u)
    (epsi1 : psi1 = (-Z) * (r1 + r2) + lam * u / 2) (eKc : Kc = 4 * Z ^ 2 + lam ^ 2 - 2 * En)
    (esrc : src = Kc + 2 * Z ^ 2 * (r1 / r2 + r2 / r1) - Z * lam * (u / r1 + u / r2 + 2 * r1 / u + 2 * r2 / u)) :
    2 * Vs * psi1 - 2 * En = src := by
  subst esrc eKc epsi1 eVs
  field_simp
  ring

/-- With all three cosines given by the law of cosines, the sum Gs of the cosines at the two electrons equals (r1 + r2)(1 − xs)/u. -/
theorem sum_of_cosines_at_electrons_in_terms_of_cosine_at_nucleus (r1 r2 u ct1 ct2 Gs xs : ℝ) (hr1 : 0 < r1) (hr2 : 0 < r2) (hu : 0 < u)
    (ect1 : ct1 = (r1 ^ 2 + u ^ 2 - r2 ^ 2) / (2 * r1 * u))
    (ect2 : ct2 = (r2 ^ 2 + u ^ 2 - r1 ^ 2) / (2 * r2 * u)) (eGs : Gs = ct1 + ct2)
    (exs : xs = (r1 ^ 2 + r2 ^ 2 - u ^ 2) / (2 * r1 * r2)) :
    Gs = (r1 + r2) * (1 - xs) / u := by
  subst exs eGs ect2 ect1
  field_simp
  ring

/-- The expressions ut = 1 + q·t and xt = q(1 − t²)/2 − t satisfy 1 + q² − 2q·xt = ut², the law of cosines for electrons at distances 1 and q from the nucleus. -/
theorem parametrization_satisfies_law_of_cosines (t q ut xt : ℝ) (hq : 0 < q) (eut : ut = 1 + q * t) (ext : xt = q * (1 - t ^ 2) / 2 - t) :
    1 + q ^ 2 - 2 * q * xt = ut ^ 2 := by
  subst ext eut
  ring

/-- Minus the derivative with respect to t of the parametrized cosine q(1 − t²)/2 − t equals the parametrized separation ut = 1 + q·t. -/
theorem neg_derivative_of_parametrized_cosine_eq_separation (t q ut : ℝ) (hq : 0 < q) (eut : ut = 1 + q * t) :
    -deriv (fun t ↦ q * (1 - t ^ 2) / 2 - t) t = ut := by
  subst eut
  have hder : HasDerivAt (fun t ↦ q * (1 - t ^ 2) / 2 - t) _ t :=
    (((((hasDerivAt_id' _).fun_pow 2).const_sub 1).const_mul q).div_const 2).fun_sub (hasDerivAt_id' _)
  rw [hder.deriv]
  ring

end AlgebraicStepsForTwoElectronsNear
